import Mathlib

/-!
# Parallel band of a linear molecule: the m-polynomial, the gap at the origin and the band head

A linear molecule in a ¹Σ⁺ state has a parallel (Σ–Σ) electric-dipole band with origin v0. Rotational term values, from second-order perturbation theory, are B·J(J+1) − D·J²(J+1)², with rotational and centrifugal distortion constants Bu, Du (upper state) and Bl, Dl (lower state), all taken as positive wavenumbers. In the theorems J is the lower rotational quantum number, treated as real. The running number m (also written u) is J+1 for R(J) and −J for P(J). The band polynomial is

ν(m) = v0 + (Bu+Bl)m + (Bu−Bl−Du+Dl)m² − 2(Du+Dl)m³ − (Du−Dl)m⁴.

Without distortion it becomes the Fortrat parabola par = v0 + Bsum·m − dd·m², where Bsum = Bu+Bl and dd = Bl−Bu, assumed positive. For Du = Dl = D, et = 12·D·Bsum/dd². A line strength is three times the squared angular matrix element of cosθ, summed over sublevels M.
-/

open Real

namespace ParallelBandOfALinearMolecule

/-- For J > 0, the expression (3(J+1)² − J(J+1))/(2J+3) for the line strength of R(J) equals J+1. -/
theorem r_branch_line_strength_simplifies (J : ℝ) (hJ : 0 < J) :
    (3 * (J + 1) ^ 2 - J * (J + 1)) / (2 * J + 3) = J + 1 := by
  field_simp
  ring

/-- For J > 0 with 2J−1 ≠ 0, the expression (3J² − J(J+1))/(2J−1) for the line strength of P(J) equals J. -/
theorem p_branch_line_strength_simplifies (J : ℝ) (hJ : 0 < J) (hne : 2 * J - 1 ≠ 0) :
    (3 * J ^ 2 - J * (J + 1)) / (2 * J - 1) = J := by
  grind

/-- For J > 0, the band polynomial at m = J+1 equals the wavenumber of R(J): the band origin plus the upper rotational term value at J+1 minus the lower one at J. -/
theorem band_polynomial_gives_r_lines (Bu Bl Du Dl v0 J : ℝ) (hBu : 0 < Bu) (hBl : 0 < Bl) (hDu : 0 < Du) (hDl : 0 < Dl)
    (hv0 : 0 < v0) (hJ : 0 < J) :
    v0 + (Bu + Bl) * (J + 1) + (Bu - Bl - Du + Dl) * (J + 1) ^ 2 - 2 * (Du + Dl) * (J + 1) ^ 3 - (Du - Dl) * (J + 1) ^ 4 = v0 + Bu * (J + 1) * (J + 2) - Du * ((J + 1) * (J + 2)) ^ 2 - Bl * J * (J + 1) + Dl * (J * (J + 1)) ^ 2 := by
  ring

/-- For J > 0, the band polynomial at m = −J equals the wavenumber of P(J): the band origin plus the upper rotational term value at J−1 minus the lower one at J. -/
theorem band_polynomial_gives_p_lines (Bu Bl Du Dl v0 J : ℝ) (hBu : 0 < Bu) (hBl : 0 < Bl) (hDu : 0 < Du) (hDl : 0 < Dl)
    (hv0 : 0 < v0) (hJ : 0 < J) :
    v0 + (Bu + Bl) * (-J) + (Bu - Bl - Du + Dl) * (-J) ^ 2 - 2 * (Du + Dl) * (-J) ^ 3 - (Du - Dl) * (-J) ^ 4 = v0 + Bu * (J - 1) * J - Du * ((J - 1) * J) ^ 2 - Bl * J * (J + 1) + Dl * (J * (J + 1)) ^ 2 := by
  ring

/-- At m = 1, the line R(0), the band polynomial equals v0 + 2Bu − 4Du. -/
theorem first_r_line_wavenumber (Bu Bl Du Dl v0 : ℝ) (hBu : 0 < Bu) (hBl : 0 < Bl) (hDu : 0 < Du) (hDl : 0 < Dl)
    (hv0 : 0 < v0) :
    v0 + (Bu + Bl) * 1 + (Bu - Bl - Du + Dl) * 1 ^ 2 - 2 * (Du + Dl) * 1 ^ 3 - (Du - Dl) * 1 ^ 4 = v0 + 2 * Bu - 4 * Du := by
  ring

/-- At m = −1, the line P(1), the band polynomial equals v0 − 2Bl + 4Dl. -/
theorem first_p_line_wavenumber (Bu Bl Du Dl v0 : ℝ) (hBu : 0 < Bu) (hBl : 0 < Bl) (hDu : 0 < Du) (hDl : 0 < Dl)
    (hv0 : 0 < v0) :
    v0 + (Bu + Bl) * (-1) + (Bu - Bl - Du + Dl) * (-1) ^ 2 - 2 * (Du + Dl) * (-1) ^ 3 - (Du - Dl) * (-1) ^ 4 = v0 - 2 * Bl + 4 * Dl := by
  ring

/-- The gap ν(1) − ν(−1) between the lines R(0) and P(1) equals 2(Bu+Bl) − 4(Du+Dl). -/
theorem gap_at_band_origin (Bu Bl Du Dl v0 : ℝ) (hBu : 0 < Bu) (hBl : 0 < Bl) (hDu : 0 < Du) (hDl : 0 < Dl)
    (hv0 : 0 < v0) :
    v0 + (Bu + Bl) * 1 + (Bu - Bl - Du + Dl) * 1 ^ 2 - 2 * (Du + Dl) * 1 ^ 3 - (Du - Dl) * 1 ^ 4 - (v0 + (Bu + Bl) * (-1) + (Bu - Bl - Du + Dl) * (-1) ^ 2 - 2 * (Du + Dl) * (-1) ^ 3 - (Du - Dl) * (-1) ^ 4) = 2 * (Bu + Bl) - 4 * (Du + Dl) := by
  ring

/-- The relative departure of the gap ν(1) − ν(−1) from 4Bl equals (Bu − Bl − 2(Du+Dl))/(2Bl). -/
theorem gap_relative_departure_from_four_bl (Bu Bl Du Dl v0 : ℝ) (hBu : 0 < Bu) (hBl : 0 < Bl) (hDu : 0 < Du) (hDl : 0 < Dl)
    (hv0 : 0 < v0) :
    (v0 + (Bu + Bl) * 1 + (Bu - Bl - Du + Dl) * 1 ^ 2 - 2 * (Du + Dl) * 1 ^ 3 - (Du - Dl) * 1 ^ 4 - (v0 + (Bu + Bl) * (-1) + (Bu - Bl - Du + Dl) * (-1) ^ 2 - 2 * (Du + Dl) * (-1) ^ 3 - (Du - Dl) * (-1) ^ 4)) / (4 * Bl) - 1 = (Bu - Bl - 2 * (Du + Dl)) / (2 * Bl) := by
  field_simp
  ring

/-- The derivative of the Fortrat parabola with respect to the continuous running number m vanishes at m = Bsum/(2dd), the position of the band head without distortion. -/
theorem fortrat_parabola_stationary_at_head (v0 dd Bsum : ℝ) (hv0 : 0 < v0) (hdd : 0 < dd) (hBsum : 0 < Bsum) :
    deriv (fun m ↦ v0 + Bsum * m - dd * m ^ 2) (Bsum / (2 * dd)) = 0 := by
  have hder : HasDerivAt (fun m ↦ v0 + Bsum * m - dd * m ^ 2) _ (Bsum / (2 * dd)) :=
    (((hasDerivAt_id' _).const_mul Bsum).const_add v0).fun_sub (((hasDerivAt_id' _).fun_pow 2).const_mul dd)
  rw [hder.deriv]
  grind

/-- The Fortrat parabola equals the head wavenumber v0 + Bsum²/(4dd) minus dd times the square of m − Bsum/(2dd). -/
theorem fortrat_parabola_completed_square (v0 dd Bsum m par : ℝ) (hv0 : 0 < v0) (hdd : 0 < dd) (hBsum : 0 < Bsum)
    (epar : par = v0 + Bsum * m - dd * m ^ 2) :
    par = v0 + Bsum ^ 2 / (4 * dd) - dd * (m - Bsum / (2 * dd)) ^ 2 := by
  subst epar
  field_simp
  ring

/-- The signed change of the Fortrat parabola from running number u to u+1 equals −2dd·(u + 1/2 − Bsum/(2dd)). -/
theorem fortrat_spacing_linear_in_running_number (v0 dd Bsum u : ℝ) (hv0 : 0 < v0) (hdd : 0 < dd) (hBsum : 0 < Bsum) :
    v0 + Bsum * (u + 1) - dd * (u + 1) ^ 2 - (v0 + Bsum * u - dd * u ^ 2) = (-2) * dd * (u + 1 / 2 - Bsum / (2 * dd)) := by
  field_simp
  ring

/-- For et > 0, the expression 1 − 2/(1+√(1+et)), the fraction by which equal distortion constants lower the running number of the head, equals et/(1+√(1+et))². -/
theorem fractional_head_shift_by_distortion (et : ℝ) (het : 0 < et) :
    1 - 2 / (1 + √(1 + et)) = et / (1 + √(1 + et)) ^ 2 := by
  grind

end ParallelBandOfALinearMolecule
